import Mathlib

/-!
# Compton scattering: the recoil correction to the Thomson cross-section

An unpolarised photon of angular frequency ω scatters through the angle φ from a free, unpolarised electron of mass m at rest, and leaves with frequency ω′. Here x = ħω/(mc²) and t = 1 − cos φ, both taken positive, so that t(2 − t) = sin²φ and 2 − t = 1 + cos φ. Px is the frequency ratio ω′/ω. The Compton relation Px = 1/(1 + xt) is a premise.

Two differential cross-sections dσ/dΩ are taken as given, both in units of rₑ²/2, where rₑ is the classical electron radius: the Klein–Nishina cross-section kn = Px²(Px + 1/Px − sin²φ) and the Thomson cross-section thom = 1 + (1 − t)² = 1 + cos²φ. The theorems are algebraic identities between these quantities.
-/

open Real

namespace ComptonScatteringTheRecoilCorrectionTo

/-- By the Compton relation, the photon's energy loss in units of mc², x(1 − Px), multiplied by 1 − cos φ equals Px + 1/Px − 2. -/
theorem energy_loss_times_one_sub_cos_eq (x t Px : ℝ) (hx : 0 < x) (ht : 0 < t) (ePx : Px = 1 / (1 + x * t)) :
    x * (1 - Px) * t = Px + 1 / Px - 2 := by
  subst ePx
  field_simp
  ring

/-- The Klein–Nishina cross-section equals the Thomson cross-section times Px²(1 + ρ), where ρ = x² Px (1 − cos φ)²/(1 + cos²φ). -/
theorem klein_nishina_eq_thomson_times_recoil_factors (x t Px kn thom : ℝ) (hx : 0 < x) (ht : 0 < t) (hne : thom ≠ 0)
    (ePx : Px = 1 / (1 + x * t)) (ekn : kn = Px ^ 2 * (Px + 1 / Px - t * (2 - t)))
    (ethom : thom = 1 + (1 - t) ^ 2) :
    kn = thom * Px ^ 2 * (1 + x ^ 2 * Px * t ^ 2 / thom) := by
  subst ethom ekn ePx
  field_simp
  ring

/-- Twice the Thomson angular factor 1 + cos²φ, minus (1 − cos φ)², equals (1 + cos φ)². -/
theorem twice_thomson_sub_sq_eq_one_add_cos_sq (t thom : ℝ) (ht : 0 < t) (ethom : thom = 1 + (1 - t) ^ 2) :
    2 * thom - t ^ 2 = (2 - t) ^ 2 := by
  subst ethom
  ring

end ComptonScatteringTheRecoilCorrectionTo
